import Mathlib

/-!
# Reduction of a metal oxide by silicon

Silicon reduces a metal oxide MO_x, with x oxygen atoms per metal atom M, either to the pure metal or to a silicide MSi_y, with y silicon atoms per metal atom. The by-product is SiO₂. All solids are pure phases of fixed composition, at fixed temperature and pressure.

muM and muSi are the chemical potentials per atom of pure M and Si, and muO is that of O₂ per molecule, in its reference state. GM, GS and GY are the Gibbs free energies of formation, per formula unit, of MO_x, SiO₂ and MSi_y from these elements. The chemical potential of each compound is the sum of those of its elements plus its free energy of formation.

The system starts with n0 formula units of MO_x and s0 atoms of Si; xi is the number of formula units of MO_x reduced to the metal.
-/

open Real

namespace ReductionOfAMetalOxideBy

/-- The free energy of the reaction MO_x + (x/2) Si → M + (x/2) SiO₂, per formula unit of MO_x, is x times the formation free energy per oxygen atom of SiO₂ minus that of MO_x. -/
theorem reduction_free_energy_eq_formation_difference_per_oxygen (x muM muSi muO GM GS : ℝ) (hx : 0 < x) :
    muM + x / 2 * (muSi + muO + GS) - (muM + x / 2 * muO + GM) - x / 2 * muSi = x * (GS / 2 - GM / x) := by
  field_simp
  ring

/-- The derivative of the total Gibbs free energy of MO_x, Si, M and SiO₂ with respect to the number xi of reduced formula units is x times the formation free energy per oxygen atom of SiO₂ minus that of MO_x. -/
theorem deriv_total_free_energy_wrt_reduced_oxide (x xi n0 s0 muM muSi muO GM GS : ℝ) (hx : 0 < x) (hxi : 0 < xi) (hn0 : 0 < n0)
    (hs0 : 0 < s0) :
    deriv (fun xi ↦ (n0 - xi) * (muM + x / 2 * muO + GM) + (s0 - x * xi / 2) * muSi + xi * muM + x * xi / 2 * (muSi + muO + GS)) xi = x * (GS / 2 - GM / x) := by
  have hder : HasDerivAt (fun xi ↦ (n0 - xi) * (muM + x / 2 * muO + GM) + (s0 - x * xi / 2) * muSi + xi * muM + x * xi / 2 * (muSi + muO + GS)) _ xi :=
    (((((hasDerivAt_id' _).const_sub n0).mul_const (muM + x / 2 * muO + GM)).fun_add (((((hasDerivAt_id' _).const_mul x).div_const 2).const_sub s0).mul_const muSi)).fun_add ((hasDerivAt_id' _).mul_const muM)).fun_add ((((hasDerivAt_id' _).const_mul x).div_const 2).mul_const (muSi + muO + GS))
  rw [hder.deriv]
  field_simp
  ring

/-- The free energy of the reaction MO_x + (x/2 + y) Si → MSi_y + (x/2) SiO₂, per formula unit of MO_x, is x (GS/2 − GM/x), the free energy of reduction to the metal, plus the formation free energy GY of the silicide. -/
theorem silicide_route_free_energy_eq_reduction_add_silicide_formation (x y muM muSi muO GM GS GY : ℝ) (hx : 0 < x) (hy : 0 < y) :
    muM + y * muSi + GY + x / 2 * (muSi + muO + GS) - (muM + x / 2 * muO + GM) - (x / 2 + y) * muSi = x * (GS / 2 - GM / x) + GY := by
  field_simp
  ring

end ReductionOfAMetalOxideBy
